import Mathlib

/-!
# Sputter removal of indium from a slit struck by BF₂⁺ ions

A BF₂⁺ beam strikes a slit whose surface layer contains indium. The layer is well mixed and keeps a fixed total number of atoms, because indium-free material replaces what is ejected. Indium is ejected in proportion to its share of the layer and does not return.

In the first theorem, y is the mean number of atoms of all kinds ejected per BF₂⁺ ion, w the number of atoms of all kinds in the layer per unit slit area, f the number of ions that have struck the slit per unit slit area, and q the initial indium fraction of the layer. The indium fraction at fluence f is q·exp(−y·f/w).

In the second theorem, x is the total number of atoms in the layer. Each ion ejects either 3 or 5 atoms, with equal probability and independently of the other ion, and every atom in the layer is equally likely to be among them.
-/

open Real

namespace SputterRemovalOfIndiumFromA

/-- The derivative of the indium fraction q·exp(−y·f/w) with respect to the fluence f is −y/w times the indium fraction itself. -/
theorem indium_fraction_decay_rate (y w f q : ℝ) (hy : 0 < y) (hw : 0 < w) (hf : 0 < f) (hq : 0 < q) :
    deriv (fun f ↦ q * exp ((-y) * f / w)) f = (-y) * q * exp ((-y) * f / w) / w := by
  have hder : HasDerivAt (fun f ↦ q * exp ((-y) * f / w)) _ f :=
    (((hasDerivAt_id' _).const_mul (-y)).div_const w).exp.const_mul q
  rw [hder.deriv]
  ring

/-- The mean probability that a marked indium atom stays in the layer through two ions, each ejecting 3 or 5 atoms, is (1 − 4/x)², the same as if each ion ejected exactly 4. -/
theorem mean_two_ion_survival_three_or_five_ejected (x : ℝ) (hx : 0 < x) :
    ((1 - 3 / x) ^ 2 + 2 * (1 - 3 / x) * (1 - 5 / x) + (1 - 5 / x) ^ 2) / 4 = (1 - 4 / x) ^ 2 := by
  ring

end SputterRemovalOfIndiumFromA
